import Mathlib

/-!
# Measurement interval for virtual metrology in tungsten polishing

In tungsten polishing, one wafer in mm has its removal rate measured, without error. Each later wafer is assigned the rate of its predecessor plus a predicted change b·x, where x is the change of motor torque between the two wafers. The true rate change has mean zero and variance vd, x has mean zero and variance s2, and their covariance is cv. The pairs of rate change and torque change are independent from wafer to wafer. The part of the rate change that the prediction leaves unexplained has variance vd − 2·b·cv + b²·s2; for the model in use, this variance is called qq. A measurement costs cc, and an error e of the assigned rate causes the quality loss aa·e². Cm is the mean cost per wafer at the interval mm, cc/mm + aa·qq·(mm − 1)/2.
-/

open Real

namespace MeasurementIntervalForVirtualMetrologyIn

/-- At b = cv/s2, the unexplained variance equals the variance of the rate change times one minus the squared correlation coefficient cv²/(vd·s2) of rate change and torque change. -/
theorem unexplained_variance_eq_rate_change_variance_mul_one_sub_sq_correlation (vd s2 cv : ℝ) (hvd : 0 < vd) (hs2 : 0 < s2) :
    vd - 2 * (cv / s2) * cv + (cv / s2) ^ 2 * s2 = vd * (1 - cv ^ 2 / (vd * s2)) := by
  field_simp
  ring

/-- Lengthening the measurement interval from mm to mm + 1 wafers changes the mean cost per wafer by aa·qq/2 − cc/(mm·(mm + 1)). -/
theorem mean_cost_change_when_interval_grows_by_one_wafer (aa cc qq mm Cm : ℝ) (haa : 0 < aa) (hcc : 0 < cc) (hqq : 0 < qq) (hmm : 0 < mm)
    (eCm : Cm = cc / mm + aa * qq * (mm - 1) / 2) :
    cc / (mm + 1) + aa * qq * (mm + 1 - 1) / 2 - Cm = aa * qq / 2 - cc / (mm * (mm + 1)) := by
  subst eCm
  field_simp
  ring

end MeasurementIntervalForVirtualMetrologyIn
